import Mathlib

/-!
# Vibrational Branching Ratios near a Shape Resonance

In photoionization near a shape resonance, the electronic amplitude D depends on a molecular length R. It is taken as linear about a reference length R_ref, D ∝ 1 + L(R − R_ref), with complex L = u + iv. The R-centroids of the lines to the ion's vibrational states v⁺ and 0 lie at R_ref + p and R_ref + n. The real factor t multiplies L, with t = 1 for the actual amplitude. All of u, v, p and n are taken as positive.

The resonance has energy E_r and width Γ, and ε = 2(E − E_r)/Γ at photoelectron energy E. Other continua add a constant background to the cross section of the vibrationless line, equal to bb > 0 times the resonant peak. The resonant share of that cross section is then w(ε) = 1/(1 + bb(1 + ε²)).
-/

open Real

namespace VibrationalBranchingRatiosNearAShape

/-- The factor |1 + tLp|²/|1 + tLn|², which multiplies the Franck-Condon branching ratio, has the derivative 2u(p − n) with respect to t at t = 0. This is twice the real part of L times the difference of the two R-centroids. -/
theorem deriv_branching_ratio_correction_at_zero (u v p n : ℝ) (hu : 0 < u) (hv : 0 < v) (hp : 0 < p) (hn : 0 < n)
    (hne : (1 + 0 * u * n) ^ 2 + (0 * v * n) ^ 2 ≠ 0) :
    deriv (fun t ↦ ((1 + t * u * p) ^ 2 + (t * v * p) ^ 2) / ((1 + t * u * n) ^ 2 + (t * v * n) ^ 2)) 0 = 2 * u * (p - n) := by
  have hder : HasDerivAt (fun t ↦ ((1 + t * u * p) ^ 2 + (t * v * p) ^ 2) / ((1 + t * u * n) ^ 2 + (t * v * n) ^ 2)) _ 0 :=
    ((((((hasDerivAt_id' _).mul_const u).mul_const p).const_add 1).fun_pow 2).fun_add ((((hasDerivAt_id' _).mul_const v).mul_const p).fun_pow 2)).fun_div ((((((hasDerivAt_id' _).mul_const u).mul_const n).const_add 1).fun_pow 2).fun_add ((((hasDerivAt_id' _).mul_const v).mul_const n).fun_pow 2)) (by positivity)
  rw [hder.deriv]
  ring

/-- At ε² = (1 + bb)/bb, the resonant share w is half of its value 1/(1 + bb) at ε = 0. -/
theorem resonant_share_at_half_width (bb : ℝ) (hbb : 0 < bb) :
    1 / (1 + bb * (1 + (1 + bb) / bb)) = 1 / (2 * (1 + bb)) := by
  field_simp
  ring

end VibrationalBranchingRatiosNearAShape
